import Mathlib

/-!
# Narrowing of the flat top of a ridge with non-growing sidewalls

In selective-area epitaxy, a long symmetric stripe grows from a mask opening of width w0. It has a flat top and two plane, non-growing walls at the interior angle th to the base, so at height h the top width is b = w0 − 2h/tan th. The top incorporates a constant volume f0·w0 per unit stripe length and time, where f0 is its initial rate of rise. The area balance gives the closing time t_c = w0·tan th/(4·f0) and the height h = (w0·tan th/2)(1 − √(1 − u)); the theorems take these expressions as given. Here t0 is the time since growth began and u = t0/t_c. For growth stopped before closure, sg is the intended top width divided by w0, the planned stopping time is t_c(1 − sg²), and ep is a fractional excess of supply, which replaces f0 by (1 + ep)·f0.
-/

open Real

namespace NarrowingOfTheFlatTopOf

/-- Inserting the height h = (w0·tan th/2)(1 − √(1 − u)) into the top width w0 − 2h/tan th gives w0·√(1 − u). -/
theorem top_width_at_reduced_time (w0 th u : ℝ) (hw0 : 0 < w0) (hth : 0 < th) (hu : 0 < u) (hne : tan th ≠ 0) :
    w0 - 2 * (w0 * tan th / 2 * (1 - √(1 - u))) / tan th = w0 * √(1 - u) := by
  field_simp
  ring

/-- The squared top width w0²(1 − 4·f0·t0/(w0·tan th)) has the constant derivative −4·f0·w0/tan th with respect to the time t0. -/
theorem squared_top_width_has_constant_time_derivative (w0 f0 t0 th : ℝ) (hw0 : 0 < w0) (hf0 : 0 < f0) (ht0 : 0 < t0) (hth : 0 < th)
    (hne : w0 * tan th ≠ 0) (hne1 : tan th ≠ 0) :
    deriv (fun t0 ↦ w0 ^ 2 * (1 - 4 * f0 * t0 / (w0 * tan th))) t0 = (-4) * f0 * w0 / tan th := by
  have hder : HasDerivAt (fun t0 ↦ w0 ^ 2 * (1 - 4 * f0 * t0 / (w0 * tan th))) _ t0 :=
    ((((hasDerivAt_id' _).const_mul (4 * f0)).div_const (w0 * tan th)).const_sub 1).const_mul (w0 ^ 2)
  rw [hder.deriv]
  field_simp

/-- With the supply raised by the fraction ep, the squared top width at the planned stopping time, w0²(1 − (1 + ep)(1 − sg²)), equals the intended squared width (sg·w0)² minus ep·(w0² − (sg·w0)²). -/
theorem squared_top_width_with_excess_supply (w0 ep sg : ℝ) (hw0 : 0 < w0) (hep : 0 < ep) (hsg : 0 < sg) :
    w0 ^ 2 * (1 - (1 + ep) * (1 - sg ^ 2)) = (sg * w0) ^ 2 - ep * (w0 ^ 2 - (sg * w0) ^ 2) := by
  ring

end NarrowingOfTheFlatTopOf
